import Mathlib

/-!
# Tension in a wetting-layer stripe with free edges

A stripe of a thin wetting layer, of width w, lies on a stiff, unstrained substrate; x is the position across the stripe, measured from its centre. The stripe is a linear elastic sheet of stretching stiffness Ks that can slip by u(x) from its substrate sites, against linear springs of stiffness k per area. Without slip, its tension (force per width) equals the film's surface stress fm; with slip, the local tension is Nx = fm + Ks·du/dx. The relaxation length is lam = √(Ks/k). Equilibrium requires d²u/dx² = u/lam², with zero tension at the free edges x = ±w/2. The theorems take the resulting slip profile as given:

u(x) = −(fm·lam/Ks)·sinh(x/lam)/cosh(w/(2·lam)).

They assume that w, lam, Ks and fm are positive, so the film's surface stress is tensile.
-/

open Real

namespace TensionInAWettingLayerStripe

/-- At the edge x = w/2, the slip profile gives Ks·du/dx = −fm, so the elastic tension cancels the film's surface stress. -/
theorem tension_vanishes_at_right_edge (w lam Ks fm : ℝ) (hw : 0 < w) (hlam : 0 < lam) (hKs : 0 < Ks) (hfm : 0 < fm) :
    Ks * deriv (fun x ↦ (-(fm * lam / Ks)) * sinh (x / lam) / cosh (w / (2 * lam))) (w / 2) = -fm := by
  have hder : HasDerivAt (fun x ↦ (-(fm * lam / Ks)) * sinh (x / lam) / cosh (w / (2 * lam))) _ (w / 2) :=
    (((hasDerivAt_id' _).div_const lam).sinh.const_mul (-(fm * lam / Ks))).div_const (cosh (w / (2 * lam)))
  rw [hder.deriv]
  field_simp

/-- At the edge x = −w/2, the slip profile gives Ks·du/dx = −fm, so the elastic tension cancels the film's surface stress. -/
theorem tension_vanishes_at_left_edge (w lam Ks fm : ℝ) (hw : 0 < w) (hlam : 0 < lam) (hKs : 0 < Ks) (hfm : 0 < fm) :
    Ks * deriv (fun x ↦ (-(fm * lam / Ks)) * sinh (x / lam) / cosh (w / (2 * lam))) ((-w) / 2) = -fm := by
  have hder : HasDerivAt (fun x ↦ (-(fm * lam / Ks)) * sinh (x / lam) / cosh (w / (2 * lam))) _ ((-w) / 2) :=
    (((hasDerivAt_id' _).div_const lam).sinh.const_mul (-(fm * lam / Ks))).div_const (cosh (w / (2 * lam)))
  rw [hder.deriv]
  simp only [Real.sinh_eq, Real.cosh_eq, Real.tanh_eq_sinh_div_cosh]
  field_simp
  ring

/-- For x > 0, the local tension Nx = fm + Ks·du/dx of the slip profile equals fm·[1 − cosh(x/lam)/cosh(w/(2·lam))]. -/
theorem local_tension_profile (x w lam Ks fm Nx : ℝ) (hx : 0 < x) (hw : 0 < w) (hlam : 0 < lam) (hKs : 0 < Ks)
    (hfm : 0 < fm)
    (eNx : Nx = fm + Ks * deriv (fun x ↦ (-(fm * lam / Ks)) * sinh (x / lam) / cosh (w / (2 * lam))) x) :
    Nx = fm * (1 - cosh (x / lam) / cosh (w / (2 * lam))) := by
  subst eNx
  have hder : HasDerivAt (fun x ↦ (-(fm * lam / Ks)) * sinh (x / lam) / cosh (w / (2 * lam))) _ x :=
    (((hasDerivAt_id' _).div_const lam).sinh.const_mul (-(fm * lam / Ks))).div_const (cosh (w / (2 * lam)))
  rw [hder.deriv]
  field_simp
  ring

/-- The mean tension of the stripe, written in terms of the slips at its edges as fm + Ks·[u(w/2) − u(−w/2)]/w, equals fm·[1 − (2·lam/w)·tanh(w/(2·lam))]. -/
theorem mean_tension_from_edge_slips (w lam Ks fm : ℝ) (hw : 0 < w) (hlam : 0 < lam) (hKs : 0 < Ks) (hfm : 0 < fm) :
    fm + Ks * ((-(fm * lam / Ks)) * sinh (w / 2 / lam) / cosh (w / (2 * lam)) - (-(fm * lam / Ks)) * sinh ((-w) / 2 / lam) / cosh (w / (2 * lam))) / w = fm * (1 - 2 * lam / w * tanh (w / (2 * lam))) := by
  simp only [Real.sinh_eq, Real.cosh_eq, Real.tanh_eq_sinh_div_cosh]
  field_simp
  ring

end TensionInAWettingLayerStripe
